import Mathlib

/-!
# Time-step bias of diffusion Monte Carlo for a proton in a harmonic well

A proton in the well V = x²/2 (energies in ħω, lengths in √(ħ/(mω))) has the trial orbital exp(−al·x²/2), whose square has the target variance 1/(2·al). With dimensionless imaginary-time step t, the Euler move, without weights or accept–reject test, multiplies x by rr = 1−al·t and adds Gaussian noise of variance t. For t < 2/al the stationary variance is sv = 1/(2·al·(1−al·t/2)); this formula is taken as a premise. Tk is the closed form for the stationary mean of the local kinetic energy (al−al²·x²)/2. At al = 1, where the orbital is the exact ground state, sv and Tk are called s1 and T1. Finally, zz = al·t/2, and res is the relative shortfall of the variance extrapolated linearly to zero step from steps t and 2t, both stable for zz < 1/2.
-/

open Real

namespace TimeStepBiasOfDiffusionMonte

/-- The variance sv differs from the target variance 1/(2·al) by t/(4 − 2·al·t). -/
theorem excess_variance_closed_form (al t sv : ℝ) (hal : 0 < al) (ht : 0 < t) (hne : 2 * al * (1 - al * t / 2) ≠ 0)
    (hne1 : 4 - 2 * al * t ≠ 0) (esv : sv = 1 / (2 * al * (1 - al * t / 2))) :
    sv - 1 / (2 * al) = t / (4 - 2 * al * t) := by
  subst esv
  grind

/-- Starting from the target variance 1/(2·al), the change (rr² − 1)/(2·al) from the drift and the gain t from the noise of one Euler step add up to exactly al·t²/2. -/
theorem one_step_variance_error (al t rr : ℝ) (hal : 0 < al) (ht : 0 < t) (err : rr = 1 - al * t) :
    (rr ^ 2 - 1) / (2 * al) + t = al * t ^ 2 / 2 := by
  subst err
  field_simp
  ring

/-- The mean local kinetic energy (al − al²·sv)/2 at variance sv equals Tk = al·(1 − al·t)/(4·(1 − al·t/2)). -/
theorem mean_local_kinetic_energy_closed_form (al t Tk sv : ℝ) (hal : 0 < al) (ht : 0 < t) (hne : 4 * (1 - al * t / 2) ≠ 0)
    (hne1 : 2 * al * (1 - al * t / 2) ≠ 0)
    (eTk : Tk = al * (1 - al * t) / (4 * (1 - al * t / 2)))
    (esv : sv = 1 / (2 * al * (1 - al * t / 2))) :
    (al - al ^ 2 * sv) / 2 = Tk := by
  subst esv eTk
  grind

/-- For the exact trial orbital, al = 1, the mean potential energy s1/2 and the mean local kinetic energy T1 add up to the ground-state energy 1/2, independently of the step t. -/
theorem energies_sum_to_half_for_exact_trial_orbital (t T1 s1 : ℝ) (ht : 0 < t) (hne : 4 * (1 - 1 * t / 2) ≠ 0)
    (hne1 : 2 * 1 * (1 - 1 * t / 2) ≠ 0) (eT1 : T1 = 1 * (1 - 1 * t) / (4 * (1 - 1 * t / 2)))
    (es1 : s1 = 1 / (2 * 1 * (1 - 1 * t / 2))) :
    s1 / 2 + T1 = 1 / 2 := by
  subst es1 eT1
  grind

/-- Linear extrapolation to zero step, twice the variance at step t minus the variance at step 2t, gives the target variance 1/(2·al) times 1 − res, where res = 2·zz²/((1 − zz)(1 − 2·zz)). -/
theorem linear_extrapolation_of_variance_residual (al t zz res sv : ℝ) (hal : 0 < al) (ht : 0 < t) (hne : (1 - zz) * (1 - 2 * zz) ≠ 0)
    (hne1 : 2 * al * (1 - al * t / 2) ≠ 0) (hne2 : 2 * al * (1 - al * (2 * t) / 2) ≠ 0)
    (ezz : zz = al * t / 2) (eres : res = 2 * zz ^ 2 / ((1 - zz) * (1 - 2 * zz)))
    (esv : sv = 1 / (2 * al * (1 - al * t / 2))) :
    2 * sv - 1 / (2 * al * (1 - al * (2 * t) / 2)) = (1 - res) / (2 * al) := by
  subst esv eres ezz
  grind

end TimeStepBiasOfDiffusionMonte
